import Mathlib

/-!
# Two forms of the inverse-triangle law for the visit density of a pad abrasive

A rigid polishing pad and a rigid wafer turn in a plane about fixed, offset axes, at constant angular velocities with an irrational ratio. An abrasive is a point fixed in the pad. Here u is its distance from the pad axis, w is the offset between the axes, and r is its distance from the wafer centre, which ranges from |u − w| to u + w. The pad centre, the wafer centre and the abrasive form a triangle with sides u, w and r, whose area is Dsym. The visit density is the long-time fraction of time that the abrasive spends per unit area of the plane turning with the wafer. Averaging over the two rotation phases gives it as 1/(4π²·Dsym) for |u − w| < r < u + w. The theorems prove the algebra connecting this expression to the two turning radii.
-/

open Real

namespace TwoFormsOfTheInverseTriangle

/-- For positive lengths r, u and w, the product (r² − (u − w)²)((u + w)² − r²), formed from the turning radii |u − w| and u + w, equals the product of the four factors in Heron's formula for the sides r, u and w. -/
theorem turning_radii_product_eq_heron_product (r u w : ℝ) (hr : 0 < r) (hu : 0 < u) (hw : 0 < w) :
    (r ^ 2 - (u - w) ^ 2) * ((u + w) ^ 2 - r ^ 2) = (r + u + w) * ((-r) + u + w) * (r - u + w) * (r + u - w) := by
  ring

/-- If Dsym is given by Heron's formula for the positive lengths r, u and w, the visit density expression 1/(4π²·Dsym) equals 1/(π²√[(r² − (u − w)²)((u + w)² − r²)]), provided both denominators are nonzero. -/
theorem inverse_triangle_density_eq_turning_radii_form (r u w Dsym : ℝ) (hr : 0 < r) (hu : 0 < u) (hw : 0 < w) (hne : 4 * π ^ 2 * Dsym ≠ 0)
    (hne1 : π ^ 2 * √((r ^ 2 - (u - w) ^ 2) * ((u + w) ^ 2 - r ^ 2)) ≠ 0)
    (eDsym : Dsym = √((r + u + w) * ((-r) + u + w) * (r - u + w) * (r + u - w)) / 4) :
    1 / (4 * π ^ 2 * Dsym) = 1 / (π ^ 2 * √((r ^ 2 - (u - w) ^ 2) * ((u + w) ^ 2 - r ^ 2))) := by
  subst eDsym
  ring

end TwoFormsOfTheInverseTriangle
